import Mathlib

/-!
# Nitrogen gettering by the collector in the Berg model of reactive sputtering

In the steady-state Berg model, a uniform ion flux J sputters a titanium target in argon and nitrogen, with constant yields Ym (metal) and Yc (TiN). The sputtered material coats a collector uniformly. Nitrogen molecules reach both surfaces with flux F and stick only on metal, with probability α, each converting two titanium atoms.

Here a is the collector area divided by the target's racetrack area At, r = Ym/Yc, and u = 2αF/(J·Yc) is the reduced nitrogen pressure; all three are positive. tt is the nitrided fraction of the racetrack and bare the metallic fraction of the collector. qq is the collector's nitrogen uptake in units of J·At·Ym/2. qS is its peak value over pressure, reached at u = √(r/a), where tt = 1/(1+√(a/r)). epsS abbreviates 2√(ar)/(a+1). The closed forms for tt, bare, qq and qS enter as hypotheses.
-/

open Real

namespace NitrogenGetteringByTheCollectorIn

/-- The target coverage tt = u/(1 + u) satisfies the target balance u(1 − tt) = tt: nitride forms as fast as it is sputtered away. -/
theorem target_coverage_satisfies_balance (u tt : ℝ) (hu : 0 < u) (ett : tt = u / (1 + u)) :
    u * (1 - tt) = tt := by
  subst ett
  field_simp
  ring

/-- With tt = u/(1 + u), the bare fraction r/(r + (a + 1)u + au²) satisfies the collector balance: gas and nitride landing on metal offset metal landing on nitride. Fluxes are in units of J·Yc. -/
theorem collector_bare_fraction_satisfies_balance (a r u bare tt : ℝ) (ha : 0 < a) (hr : 0 < r) (hu : 0 < u)
    (ebare : bare = r / (r + (a + 1) * u + a * u ^ 2)) (ett : tt = u / (1 + u)) :
    (u + tt / a) * bare = r * (1 - tt) / a * (1 - bare) := by
  subst ett ebare
  field_simp
  ring

/-- With the steady-state bare fraction of the collector, the reduced uptake a·u·bare/r equals a/(a + 1 + au + r/u). -/
theorem collector_uptake_closed_form (a r u bare qq : ℝ) (ha : 0 < a) (hr : 0 < r) (hu : 0 < u)
    (ebare : bare = r / (r + (a + 1) * u + a * u ^ 2))
    (eqq : qq = a / (a + 1 + a * u + r / u)) :
    a * u * bare / r = qq := by
  subst eqq ebare
  field_simp
  ring

/-- At fixed a and r, the derivative of the reduced uptake with respect to the reduced pressure u is a(r − au²)/(r + (a + 1)u + au²)². -/
theorem uptake_derivative_in_pressure (a r u : ℝ) (ha : 0 < a) (hr : 0 < r) (hu : 0 < u) :
    deriv (fun u ↦ a / (a + 1 + a * u + r / u)) u = a * (r - a * u ^ 2) / (r + (a + 1) * u + a * u ^ 2) ^ 2 := by
  have hder : HasDerivAt (fun u ↦ a / (a + 1 + a * u + r / u)) _ u :=
    (hasDerivAt_const _ a).fun_div ((((hasDerivAt_id' _).const_mul a).const_add (a + 1)).fun_add ((hasDerivAt_const _ r).fun_div (hasDerivAt_id' _) (by positivity))) (by positivity)
  rw [hder.deriv]
  field_simp
  ring

/-- When the area ratio a equals the yield ratio r, the expression 1/(1 + √(a/r)) for the target coverage at the uptake peak equals 1/2. -/
theorem peak_target_coverage_half_at_equal_ratios (r : ℝ) (hr : 0 < r) :
    1 / (1 + √(r / r)) = 1 / 2 := by
  field_simp
  ring

/-- At the area ratio a = 1/(4r), the term 2√(ar) in the denominator of the peak uptake equals 1. -/
theorem peak_uptake_root_term_one_at_crossover (r : ℝ) (hr : 0 < r) :
    2 * √(1 / (4 * r) * r) = 1 := by
  field_simp
  ring

/-- The peak uptake a/(a + 1 + 2√(ar)) equals a/(a + 1) divided by 1 + epsS. -/
theorem peak_uptake_factorization (a r epsS qS : ℝ) (ha : 0 < a) (hr : 0 < r) (eepsS : epsS = 2 * √(a * r) / (a + 1))
    (eqS : qS = a / (a + 1 + 2 * √(a * r))) :
    qS = a / (a + 1) / (1 + epsS) := by
  subst eqS eepsS
  field_simp

/-- At fixed yield ratio r, the logarithmic derivative of the peak uptake with respect to the area ratio, (a/qS)·∂qS/∂a, equals (1 + √(ar))/(a + 1 + 2√(ar)). -/
theorem peak_uptake_scaling_exponent_in_area_ratio (a r qS : ℝ) (ha : 0 < a) (hr : 0 < r) (eqS : qS = a / (a + 1 + 2 * √(a * r))) :
    a * deriv (fun a ↦ a / (a + 1 + 2 * √(a * r))) a / qS = (1 + √(a * r)) / (a + 1 + 2 * √(a * r)) := by
  subst eqS
  have hder : HasDerivAt (fun a ↦ a / (a + 1 + 2 * √(a * r))) _ a :=
    (hasDerivAt_id' _).fun_div (((hasDerivAt_id' _).add_const 1).fun_add ((((hasDerivAt_id' _).mul_const r).sqrt (by positivity)).const_mul 2)) (by positivity)
  rw [hder.deriv]
  grind

end NitrogenGetteringByTheCollectorIn
